import Mathlib

/-!
# Chemical and mechanical removal rates in oxide polishing

An oxide film is polished in two successive steps: surface sites react, then abrasion removes the reacted sites and exposes fresh, unreacted ones. An unreacted site reacts with probability u per unit time, and a reacted site is abraded with probability w per unit time. The reacted fraction is th0 at the start, tht at time t and ths in the steady state. Abrading every site once lowers the surface by the thickness hl.

At reactant mass concentration CC, pressure p and relative speed V, the removal rate is aa·CC if reaction alone sets the pace and bb·p·V if abrasion alone does; z is 1/(p·V). A straight line of reciprocal removal rate against z is drawn through two runs, 1 and 3, with removal rates g1, g3 and values q1, q3 of p·V. The relative reading error of the rates is ep.
-/

open Real

namespace ChemicalAndMechanicalRemovalRatesIn

/-- The reacted fraction that relaxes exponentially from th0 to ths with rate constant u + w satisfies the site balance: its time derivative is the reaction term u(1 − tht) minus the abrasion term w·tht. -/
theorem reacted_fraction_satisfies_rate_equation (u w t th0 ths tht : ℝ) (hu : 0 < u) (hw : 0 < w) (ht : 0 < t) (hth0 : 0 < th0)
    (eths : ths = u / (u + w)) (etht : tht = ths + (th0 - ths) * exp ((-(u + w)) * t)) :
    deriv (fun t ↦ u / (u + w) + (th0 - u / (u + w)) * exp ((-(u + w)) * t)) t = u * (1 - tht) - w * tht := by
  subst etht eths
  have hder : HasDerivAt (fun t ↦ u / (u + w) + (th0 - u / (u + w)) * exp ((-(u + w)) * t)) _ t :=
    (((hasDerivAt_id' _).const_mul (-(u + w))).exp.const_mul (th0 - u / (u + w))).const_add (u / (u + w))
  rw [hder.deriv]
  field_simp
  ring

/-- At time zero, the exponential expression for the reacted fraction equals the initial fraction th0. -/
theorem reacted_fraction_at_time_zero (u w th0 : ℝ) (hu : 0 < u) (hw : 0 < w) (hth0 : 0 < th0) :
    u / (u + w) + (th0 - u / (u + w)) * exp ((-(u + w)) * 0) = th0 := by
  norm_num

/-- The reciprocal of the steady removal rate hl·w·ths is the sum of a chemical term 1/(hl·u) and a mechanical term 1/(hl·w). -/
theorem reciprocal_steady_removal_rate_eq_sum (u w hl ths : ℝ) (hu : 0 < u) (hw : 0 < w) (hhl : 0 < hl) (eths : ths = u / (u + w)) :
    1 / (hl * w * ths) = 1 / (hl * u) + 1 / (hl * w) := by
  subst eths
  field_simp
  ring

/-- For the removal rate that combines both limiting rates, the derivative of the reciprocal rate with respect to z at fixed aa·CC is 1/bb. -/
theorem slope_of_reciprocal_rate_plot (aa bb CC z : ℝ) (haa : 0 < aa) (hbb : 0 < bb) (hCC : 0 < CC) (hz : 0 < z) :
    deriv (fun z ↦ 1 / (aa * CC * (bb / z) / (aa * CC + bb / z))) z = 1 / bb := by
  have hder : HasDerivAt (fun z ↦ 1 / (aa * CC * (bb / z) / (aa * CC + bb / z))) _ z :=
    (hasDerivAt_const _ 1).fun_div ((((hasDerivAt_const _ bb).fun_div (hasDerivAt_id' _) (by positivity)).const_mul (aa * CC)).fun_div (((hasDerivAt_const _ bb).fun_div (hasDerivAt_id' _) (by positivity)).const_add (aa * CC)) (by positivity)) (by positivity)
  rw [hder.deriv]
  field_simp
  ring

/-- At z = bb/(aa·CC), where the two limiting rates are equal, the removal rate is half the chemical limiting rate aa·CC. -/
theorem removal_rate_at_equal_limiting_rates (aa bb CC : ℝ) (haa : 0 < aa) (hbb : 0 < bb) (hCC : 0 < CC) :
    aa * CC * (bb / (bb / (aa * CC))) / (aa * CC + bb / (bb / (aa * CC))) = aa * CC / 2 := by
  field_simp
  ring

/-- If the rate of run 3 is read too low and that of run 1 too high by the same relative error ep, the derivative of the two-run intercept with respect to ep at zero error is (q3/g3 + q1/g1)/(q3 − q1). -/
theorem intercept_sensitivity_to_opposite_rate_errors (g1 g3 q1 q3 : ℝ) (hg1 : 0 < g1) (hg3 : 0 < g3) (hq1 : 0 < q1) (hq3 : 0 < q3)
    (hne : q3 - q1 ≠ 0) (hne1 : g3 * (1 - 0) ≠ 0) (hne2 : g1 * (1 + 0) ≠ 0) :
    deriv (fun ep ↦ (q3 / (g3 * (1 - ep)) - q1 / (g1 * (1 + ep))) / (q3 - q1)) 0 = (q3 / g3 + q1 / g1) / (q3 - q1) := by
  have hder : HasDerivAt (fun ep ↦ (q3 / (g3 * (1 - ep)) - q1 / (g1 * (1 + ep))) / (q3 - q1)) _ 0 :=
    (((hasDerivAt_const _ q3).fun_div (((hasDerivAt_id' _).const_sub 1).const_mul g3) (by positivity)).fun_sub ((hasDerivAt_const _ q1).fun_div (((hasDerivAt_id' _).const_add 1).const_mul g1) (by positivity))).div_const (q3 - q1)
  rw [hder.deriv]
  field_simp
  ring

/-- If the rate of run 1 is read too low and that of run 3 too high by the same relative error ep, the derivative of the two-run slope with respect to ep at zero error is (1/g1 + 1/g3)/(1/q1 − 1/q3). -/
theorem slope_sensitivity_to_opposite_rate_errors (g1 g3 q1 q3 : ℝ) (hg1 : 0 < g1) (hg3 : 0 < g3) (hq1 : 0 < q1) (hq3 : 0 < q3)
    (hne : 1 / q1 - 1 / q3 ≠ 0) (hne1 : g1 * (1 - 0) ≠ 0) (hne2 : g3 * (1 + 0) ≠ 0) :
    deriv (fun ep ↦ (1 / (g1 * (1 - ep)) - 1 / (g3 * (1 + ep))) / (1 / q1 - 1 / q3)) 0 = (1 / g1 + 1 / g3) / (1 / q1 - 1 / q3) := by
  have hder : HasDerivAt (fun ep ↦ (1 / (g1 * (1 - ep)) - 1 / (g3 * (1 + ep))) / (1 / q1 - 1 / q3)) _ 0 :=
    (((hasDerivAt_const _ 1).fun_div (((hasDerivAt_id' _).const_sub 1).const_mul g1) (by positivity)).fun_sub ((hasDerivAt_const _ 1).fun_div (((hasDerivAt_id' _).const_add 1).const_mul g3) (by positivity))).div_const (1 / q1 - 1 / q3)
  rw [hder.deriv]
  field_simp
  ring

end ChemicalAndMechanicalRemovalRatesIn
